import Mathlib

/-!
# Steady doping of a growing crystal with dopant desorption and surface segregation

A crystal grows at velocity Rs in layers of thickness aa, covering its surface at rate gs=Rs/aa. Dilute dopant arrives with flux Js, desorbs with rate constant ks, and jumps between the surface and subsurface layers at Rs-independent rates wd (down) and wu (up); Ks=wu/wd. The steady doping is taken as Nst=Js/(Rs+ks·Ls), where the surface-to-bulk length Ls=aa·(wu+gs)/(wd+gs) is areal surface density divided by bulk concentration. Fast exchange gives the equilibrium length Ls=aa·Ks. With inverse thermal energy bs, desorption energy Eds, prefactor nus and segregation energy Egs, ks=nus·exp(−Eds·bs) and Ks=exp(Egs·bs); vs is the desorption velocity ks·Ls for fast exchange. N0s is the site density of the doped sublattice, and ys=Js/(N0s·Rs) the dopant-to-host flux ratio. Nt is the concentration at time ts after a supply change, Nis its initial value, and taus the relaxation time.
-/

open Real

namespace SteadyDopingOfAGrowingCrystal

/-- With wu = Ks·wd, the surface-to-bulk length divided by its equilibrium value aa·Ks equals 1 − (1 − 1/Ks)·gs/(wd + gs). -/
theorem surface_to_bulk_length_relative_to_equilibrium (Rs aa wd Ks gs : ℝ) (hRs : 0 < Rs) (haa : 0 < aa) (hwd : 0 < wd) (hKs : 0 < Ks)
    (egs : gs = Rs / aa) :
    aa * (Ks * wd + Rs / aa) / (wd + Rs / aa) / (aa * Ks) = 1 - (1 - 1 / Ks) * gs / (wd + gs) := by
  subst egs
  field_simp
  ring

/-- At fixed jump rates, the derivative of the surface-to-bulk length with respect to the growth rate is (wd − wu)/(wd + gs)². -/
theorem surface_to_bulk_length_deriv_growth_rate (Rs aa wu wd gs : ℝ) (hRs : 0 < Rs) (haa : 0 < aa) (hwu : 0 < wu) (hwd : 0 < wd)
    (egs : gs = Rs / aa) :
    deriv (fun Rs ↦ aa * (wu + Rs / aa) / (wd + Rs / aa)) Rs = (wd - wu) / (wd + gs) ^ 2 := by
  subst egs
  have hder : HasDerivAt (fun Rs ↦ aa * (wu + Rs / aa) / (wd + Rs / aa)) _ Rs :=
    ((((hasDerivAt_id' _).div_const aa).const_add wu).const_mul aa).fun_div (((hasDerivAt_id' _).div_const aa).const_add wd) (by positivity)
  rw [hder.deriv]
  field_simp
  ring

/-- The reciprocal of the steady doping is the sum of the reciprocals of the non-volatile value Js/Rs and the volatile value Js/(ks·Ls). -/
theorem reciprocal_doping_eq_sum_of_reciprocal_limits (Js Rs ks Ls Nst : ℝ) (hJs : 0 < Js) (hRs : 0 < Rs) (hks : 0 < ks) (hLs : 0 < Ls)
    (eNst : Nst = Js / (Rs + ks * Ls)) :
    1 / Nst = Rs / Js + ks * Ls / Js := by
  subst eNst
  field_simp

/-- The non-volatile value Js/Rs equals the steady doping times 1 + Λ, where Λ = ks·Ls/Rs is the volatility. -/
theorem nonvolatile_value_eq_doping_mul_one_add_volatility (Js Rs ks Ls Nst : ℝ) (hJs : 0 < Js) (hRs : 0 < Rs) (hks : 0 < ks) (hLs : 0 < Ls)
    (eNst : Nst = Js / (Rs + ks * Ls)) :
    Nst * (1 + ks * Ls / Rs) = Js / Rs := by
  subst eNst
  field_simp

/-- The volatile value Js/(ks·Ls) equals the steady doping times 1 + Rs/(ks·Ls), that is, one plus the inverse volatility. -/
theorem volatile_value_eq_doping_mul_one_add_inverse_volatility (Js Rs ks Ls Nst : ℝ) (hJs : 0 < Js) (hRs : 0 < Rs) (hks : 0 < ks) (hLs : 0 < Ls)
    (eNst : Nst = Js / (Rs + ks * Ls)) :
    Nst * (1 + Rs / (ks * Ls)) = Js / (ks * Ls) := by
  subst eNst
  field_simp
  ring

/-- For fast exchange at fixed supply and temperature, the slope of ln Nst against ln Rs is minus the incorporation efficiency 1/(1 + vs/Rs). -/
theorem log_slope_in_growth_rate_eq_neg_incorporation_efficiency (Js Rs aa bs Eds Egs nus vs : ℝ) (hJs : 0 < Js) (hRs : 0 < Rs) (haa : 0 < aa)
    (hbs : 0 < bs) (hEds : 0 < Eds) (hEgs : 0 < Egs) (hnus : 0 < nus)
    (evs : vs = nus * exp ((-Eds) * bs) * aa * exp (Egs * bs)) :
    Rs * deriv (fun Rs ↦ log (Js / (Rs + nus * exp ((-Eds) * bs) * aa * exp (Egs * bs)))) Rs = (-1) / (1 + vs / Rs) := by
  subst evs
  have hder : HasDerivAt (fun Rs ↦ log (Js / (Rs + nus * exp ((-Eds) * bs) * aa * exp (Egs * bs)))) _ Rs :=
    ((hasDerivAt_const _ Js).fun_div ((hasDerivAt_id' _).add_const (nus * exp ((-Eds) * bs) * aa * exp (Egs * bs))) (by positivity)).log (by positivity)
  rw [hder.deriv]
  field_simp
  ring

/-- With the supply written as ys·N0s·Rs, the steady dopant fraction on the sublattice is ys·Rs/(Rs + ks·Ls). -/
theorem dopant_fraction_in_terms_of_flux_ratio (Rs ks Ls ys N0s : ℝ) (hRs : 0 < Rs) (hks : 0 < ks) (hLs : 0 < Ls) (hys : 0 < ys)
    (hN0s : 0 < N0s) :
    ys * N0s * Rs / (Rs + ks * Ls) / N0s = ys * Rs / (Rs + ks * Ls) := by
  field_simp

/-- For fast exchange at fixed supply and growth rate, the apparent activation energy, the derivative of ln Nst with respect to bs, is (Eds − Egs)·vs/(Rs + vs). -/
theorem apparent_activation_energy_of_doping (Js Rs aa bs Eds Egs nus vs : ℝ) (hJs : 0 < Js) (hRs : 0 < Rs) (haa : 0 < aa)
    (hbs : 0 < bs) (hEds : 0 < Eds) (hEgs : 0 < Egs) (hnus : 0 < nus)
    (evs : vs = nus * exp ((-Eds) * bs) * aa * exp (Egs * bs)) :
    deriv (fun bs ↦ log (Js / (Rs + nus * exp ((-Eds) * bs) * aa * exp (Egs * bs)))) bs = (Eds - Egs) * vs / (Rs + vs) := by
  subst evs
  have hder : HasDerivAt (fun bs ↦ log (Js / (Rs + nus * exp ((-Eds) * bs) * aa * exp (Egs * bs)))) _ bs :=
    ((hasDerivAt_const _ Js).fun_div ((((((hasDerivAt_id' _).const_mul (-Eds)).exp.const_mul nus).mul_const aa).fun_mul ((hasDerivAt_id' _).const_mul Egs).exp).const_add Rs) (by positivity)).log (by positivity)
  rw [hder.deriv]
  field_simp
  ring

/-- For fast exchange at fixed supply, the apparent activation energy equals Eds − Egs times one plus the slope of ln Nst against ln Rs. -/
theorem apparent_activation_energy_from_growth_rate_slope (Js Rs aa bs Eds Egs nus : ℝ) (hJs : 0 < Js) (hRs : 0 < Rs) (haa : 0 < aa) (hbs : 0 < bs)
    (hEds : 0 < Eds) (hEgs : 0 < Egs) (hnus : 0 < nus) :
    deriv (fun bs ↦ log (Js / (Rs + nus * exp ((-Eds) * bs) * aa * exp (Egs * bs)))) bs = (Eds - Egs) * (1 + Rs * deriv (fun Rs ↦ log (Js / (Rs + nus * exp ((-Eds) * bs) * aa * exp (Egs * bs)))) Rs) := by
  have hder1 : HasDerivAt (fun bs ↦ log (Js / (Rs + nus * exp ((-Eds) * bs) * aa * exp (Egs * bs)))) _ bs :=
    ((hasDerivAt_const _ Js).fun_div ((((((hasDerivAt_id' _).const_mul (-Eds)).exp.const_mul nus).mul_const aa).fun_mul ((hasDerivAt_id' _).const_mul Egs).exp).const_add Rs) (by positivity)).log (by positivity)
  have hder2 : HasDerivAt (fun Rs ↦ log (Js / (Rs + nus * exp ((-Eds) * bs) * aa * exp (Egs * bs)))) _ Rs :=
    ((hasDerivAt_const _ Js).fun_div ((hasDerivAt_id' _).add_const (nus * exp ((-Eds) * bs) * aa * exp (Egs * bs))) (by positivity)).log (by positivity)
  rw [hder1.deriv, hder2.deriv]
  field_simp
  ring

/-- The concentration Nt = Nst + (Nis − Nst)·exp(−ts/taus), with taus = (Ls + aa)/(Rs + ks·Ls), satisfies the fast-exchange dopant balance (Ls + aa)·dNt/dts = Js − (Rs + ks·Ls)·Nt. -/
theorem exponential_relaxation_satisfies_dopant_balance (Js Rs aa ks Ls ts Nis Nst taus Nt : ℝ) (hJs : 0 < Js) (hRs : 0 < Rs) (haa : 0 < aa)
    (hks : 0 < ks) (hLs : 0 < Ls) (hts : 0 < ts) (hNis : 0 < Nis)
    (eNst : Nst = Js / (Rs + ks * Ls)) (etaus : taus = (Ls + aa) / (Rs + ks * Ls))
    (eNt : Nt = Nst + (Nis - Nst) * exp ((-ts) / taus)) :
    (Ls + aa) * deriv (fun ts ↦ Js / (Rs + ks * Ls) + (Nis - Js / (Rs + ks * Ls)) * exp ((-ts) / ((Ls + aa) / (Rs + ks * Ls)))) ts = Js - (Rs + ks * Ls) * Nt := by
  subst eNt etaus eNst
  have hder : HasDerivAt (fun ts ↦ Js / (Rs + ks * Ls) + (Nis - Js / (Rs + ks * Ls)) * exp ((-ts) / ((Ls + aa) / (Rs + ks * Ls)))) _ ts :=
    (((hasDerivAt_id' _).fun_neg.div_const ((Ls + aa) / (Rs + ks * Ls))).exp.const_mul (Nis - Js / (Rs + ks * Ls))).const_add (Js / (Rs + ks * Ls))
  rw [hder.deriv]
  field_simp
  ring

/-- The decay length Rs·taus, the thickness grown in one relaxation time, equals Ls + aa times the incorporation efficiency 1/(1 + ks·Ls/Rs). -/
theorem profile_decay_length_eq_efficiency_mul_length (Rs aa ks Ls taus : ℝ) (hRs : 0 < Rs) (haa : 0 < aa) (hks : 0 < ks) (hLs : 0 < Ls)
    (etaus : taus = (Ls + aa) / (Rs + ks * Ls)) :
    Rs * taus = (Ls + aa) / (1 + ks * Ls / Rs) := by
  subst etaus
  field_simp

end SteadyDopingOfAGrowingCrystal
